import Mathlib

/-!
# Oxygen diffusion through a TiN cap and the threshold voltage of an HfO₂ gate stack

Oxygen diffuses through a TiN cap of thickness t into HfO₂. In the cap it has diffusivity D and is captured irreversibly at the rate k·c per volume, where c is the concentration of mobile oxygen. The coordinate z runs from the top of the cap (z = 0), where c is held at cs, to the HfO₂ (z = t), which takes up the flux v·c(t) with a constant velocity v. The decay length is L = √(D/k), and bet = v·L/D. The steady concentration profile is c(z) = cs·(cosh((t − z)/L) + bet·sinh((t − z)/L)) / (cosh(t/L) + bet·sinh(t/L)).

For bet = 1, the oxygen that fills vacancies in the HfO₂ gives the transistor the threshold voltage Vinf + DV·exp(−t/L). Vinf is the threshold with no vacancy filled, and DV is the amplitude of the shift from Vinf.
-/

open Real

namespace OxygenDiffusionThroughATinCap

/-- At the top of the cap, z = 0, the oxygen concentration profile has the value cs. -/
theorem oxygen_concentration_at_cap_top (t L bet cs : ℝ) (ht : 0 < t) (hL : 0 < L) (hbet : 0 < bet) (hcs : 0 < cs) :
    cs * (cosh ((t - 0) / L) + bet * sinh ((t - 0) / L)) / (cosh (t / L) + bet * sinh (t / L)) = cs := by
  field_simp
  ring

/-- At the HfO₂, z = t, the concentration profile satisfies the uptake condition −L·c′(t) = bet·c(t), where the derivative is taken with respect to z. -/
theorem oxygen_uptake_condition_at_hfo2 (t L bet cs : ℝ) (ht : 0 < t) (hL : 0 < L) (hbet : 0 < bet) (hcs : 0 < cs) :
    (-L) * deriv (fun z ↦ cs * (cosh ((t - z) / L) + bet * sinh ((t - z) / L)) / (cosh (t / L) + bet * sinh (t / L))) t = bet * (cs * (cosh ((t - t) / L) + bet * sinh ((t - t) / L)) / (cosh (t / L) + bet * sinh (t / L))) := by
  have hder : HasDerivAt (fun z ↦ cs * (cosh ((t - z) / L) + bet * sinh ((t - z) / L)) / (cosh (t / L) + bet * sinh (t / L))) _ t :=
    (((((hasDerivAt_id' _).const_sub t).div_const L).cosh.fun_add ((((hasDerivAt_id' _).const_sub t).div_const L).sinh.const_mul bet)).const_mul cs).div_const (cosh (t / L) + bet * sinh (t / L))
  rw [hder.deriv]
  simp only [Real.sinh_eq, Real.cosh_eq, Real.tanh_eq_sinh_div_cosh]
  field_simp
  ring

/-- The derivative of the threshold voltage Vinf + DV·exp(−t/L) with respect to the cap thickness t is −(DV/L)·exp(−t/L). -/
theorem deriv_threshold_voltage_cap_thickness (t L Vinf DV : ℝ) (ht : 0 < t) (hL : 0 < L) :
    deriv (fun t ↦ Vinf + DV * exp ((-t) / L)) t = (-DV) / L * exp ((-t) / L) := by
  have hder : HasDerivAt (fun t ↦ Vinf + DV * exp ((-t) / L)) _ t :=
    (((hasDerivAt_id' _).fun_neg.div_const L).exp.const_mul DV).const_add Vinf
  rw [hder.deriv]
  ring

end OxygenDiffusionThroughATinCap
